import Mathlib

/-!
# Indium fraction and residence time in a well-mixed growth reactor after gas switching

During growth of a III–V alloy containing indium and gallium, the indium fraction of the group III supply is switched at time t = 0 from y1 to y2, both positive. The gas is well mixed, and the total group III supply rate is constant. Exhaust and deposition remove indium and gallium atoms with the same constant frequencies, 1/b and k. Here b is the flow residence time, the chamber volume divided by the volume flow. The mean residence time of a group III atom in the gas is T, which is written out as 1/(1/b + k) where b and k appear. The utilisation is the fraction of the group III supply that is deposited. It equals k·b/(1 + k·b) and is called q where it is the variable of a derivative.
-/

open Real

namespace IndiumFractionAndResidenceTimeIn

/-- For t > 0, the indium fraction y2 + (y1 − y2)·exp(−t/T) satisfies the balance equation of the gas: T times its time derivative equals y2 minus the fraction itself. -/
theorem exponential_indium_profile_satisfies_balance (t T y1 y2 : ℝ) (ht : 0 < t) (hT : 0 < T) (hy1 : 0 < y1) (hy2 : 0 < y2) :
    T * deriv (fun t ↦ y2 + (y1 - y2) * exp ((-t) / T)) t = y2 - (y2 + (y1 - y2) * exp ((-t) / T)) := by
  have hder : HasDerivAt (fun t ↦ y2 + (y1 - y2) * exp ((-t) / T)) _ t :=
    (((hasDerivAt_id' _).fun_neg.div_const T).exp.const_mul (y1 - y2)).const_add y2
  rw [hder.deriv]
  field_simp
  ring

/-- The deposition frequency times the square of the mean residence time of a group III atom equals the flow residence time times the utilisation times one minus the utilisation. -/
theorem deposition_frequency_mul_residence_time_sq_eq (k b : ℝ) (hk : 0 < k) (hb : 0 < b) :
    k * (1 / (1 / b + k)) ^ 2 = b * (k * b / (1 + k * b)) * (1 - k * b / (1 + k * b)) := by
  field_simp
  ring

/-- The derivative of q·(1 − q) with respect to the utilisation q is 1 − 2q. -/
theorem deriv_utilisation_mul_one_sub_utilisation (q : ℝ) (hq : 0 < q) :
    deriv (fun q ↦ q * (1 - q)) q = 1 - 2 * q := by
  have hder : HasDerivAt (fun q ↦ q * (1 - q)) _ q :=
    (hasDerivAt_id' _).fun_mul ((hasDerivAt_id' _).const_sub 1)
  rw [hder.deriv]
  ring

end IndiumFractionAndResidenceTimeIn
